import Mathlib

/-!
# Dose response of DNQ–novolac dissolution under the logarithmic mixing rule

A film of novolac and a diazonaphthoquinone (DNQ) compound is exposed to light and then dissolves in a developer at the rate R. The local dose x is the accumulated energy per area, and w is the mass fraction of the DNQ compound before exposure. A small dose increment dx converts each intact DNQ group with probability q·dx, where q is constant, and the intact fraction is taken as exp(−q·x). By the logarithmic mixing rule, fully intact DNQ lowers ln R by a·w and fully converted DNQ raises it by b·w, both relative to novolac without DNQ. At partial conversion, the two contributions are weighted by the intact and converted fractions and added.
-/

open Real

namespace DoseResponseOfDnqNovolacDissolution

/-- The derivative of the intact DNQ fraction exp(−q·x) with respect to the dose x is −q times that fraction. -/
theorem intact_fraction_satisfies_rate_equation (q x : ℝ) (hq : 0 < q) (hx : 0 < x) :
    deriv (fun x ↦ exp ((-q) * x)) x = (-q) * exp ((-q) * x) := by
  have hder : HasDerivAt (fun x ↦ exp ((-q) * x)) _ x :=
    ((hasDerivAt_id' _).const_mul (-q)).exp
  rw [hder.deriv]
  ring

/-- For the logarithmic mixing rule with intact fraction exp(−q·x), the dose x times the derivative of the shift in ln R with respect to x equals (a + b)·w·q·x·exp(−q·x). This is the slope of ln R against the logarithm of the dose. -/
theorem log_log_slope_of_dissolution_rate (a b w q x : ℝ) (ha : 0 < a) (hb : 0 < b) (hw : 0 < w) (hq : 0 < q) (hx : 0 < x) :
    x * deriv (fun x ↦ (-a) * w * exp ((-q) * x) + b * w * (1 - exp ((-q) * x))) x = (a + b) * w * q * x * exp ((-q) * x) := by
  have hder : HasDerivAt (fun x ↦ (-a) * w * exp ((-q) * x) + b * w * (1 - exp ((-q) * x))) _ x :=
    (((hasDerivAt_id' _).const_mul (-q)).exp.const_mul ((-a) * w)).fun_add ((((hasDerivAt_id' _).const_mul (-q)).exp.const_sub 1).const_mul (b * w))
  rw [hder.deriv]
  ring

end DoseResponseOfDnqNovolacDissolution
